import Mathlib

/-!
# Dew temperature of a diluted precursor vapour in a delivery line

A carrier gas leaves a source saturated with precursor vapour and is then diluted. The flow is steady, the gas an ideal mixture, the condensed phase pure and of zero volume. The molar latent heat lat and the standard molar entropy of vaporisation or sublimation ent are independent of temperature; gas is the gas constant. At absolute temperature x, −(lat − x·ent)/(gas·x) is the natural logarithm of the saturation pressure over the reference pressure.

The molar flows of carrier, diluent and precursor are n1, n2 and nvs; xs is the precursor mole fraction at the source outlet. T1 is the absolute source temperature, and q is the precursor partial pressure in the line divided by the saturation pressure at T1. The dew temperature tds, at which the line gas is saturated, is taken as given by 1/tds = 1/T1 − (gas/lat)·ln q.
-/

open Real

namespace DewTemperatureOfADilutedPrecursor

/-- At constant latent heat and entropy change, the logarithm of the saturation pressure, written as −(lat − x·ent)/(gas·x), has the derivative lat/(gas·x²) with respect to the temperature x. -/
theorem log_saturation_pressure_deriv_temperature (x lat gas ent : ℝ) (hx : 0 < x) (hlat : 0 < lat) (hgas : 0 < gas) (hent : 0 < ent) :
    deriv (fun x ↦ (-(lat - x * ent)) / (gas * x)) x = lat / (gas * x ^ 2) := by
  have hder : HasDerivAt (fun x ↦ (-(lat - x * ent)) / (gas * x)) _ x :=
    (((hasDerivAt_id' _).mul_const ent).const_sub lat).fun_neg.fun_div ((hasDerivAt_id' _).const_mul gas) (by positivity)
  rw [hder.deriv]
  field_simp
  ring

/-- With the precursor flow nvs = n1·xs/(1 − xs), the precursor mole fraction after dilution divided by that at the source outlet equals 1/(1 + (n2/n1)·(1 − xs)). -/
theorem dilution_factor_from_molar_flows (n1 n2 xs nvs : ℝ) (hn1 : 0 < n1) (hn2 : 0 < n2) (hxs : 0 < xs) (hne : 1 - xs ≠ 0)
    (hne1 : nvs + n1 + n2 ≠ 0) (hne2 : 1 + n2 / n1 * (1 - xs) ≠ 0)
    (envs : nvs = n1 * xs / (1 - xs)) :
    nvs / (nvs + n1 + n2) / xs = 1 / (1 + n2 / n1 * (1 - xs)) := by
  subst envs
  field_simp
  ring

/-- At fixed source temperature T1 and pressure ratio q, the derivative of the dew temperature with respect to the latent heat is (gas·tds²/lat²)·ln(1/q). -/
theorem dew_temperature_deriv_latent_heat (lat gas T1 q tds : ℝ) (hlat : 0 < lat) (hgas : 0 < gas) (hT1 : 0 < T1) (hq : 0 < q)
    (hne : 1 / T1 - gas / lat * log q ≠ 0) (etds : tds = 1 / (1 / T1 - gas / lat * log q)) :
    deriv (fun lat ↦ 1 / (1 / T1 - gas / lat * log q)) lat = gas * tds ^ 2 / lat ^ 2 * log (1 / q) := by
  subst etds
  have hder : HasDerivAt (fun lat ↦ 1 / (1 / T1 - gas / lat * log q)) _ lat :=
    (hasDerivAt_const _ 1).fun_div ((((hasDerivAt_const _ gas).fun_div (hasDerivAt_id' _) (by positivity)).mul_const (log q)).const_sub (1 / T1)) hne
  rw [hder.deriv]
  simp
  ring

end DewTemperatureOfADilutedPrecursor
